# For nonzero hopping, the total double occupancy in the ground state of the half-filled Hubbard dimer is the $U$-derivative of the ground energy

## When the ground state is not unique

If a ground level is degenerate, "the double occupancy of the ground state" need not be a number. Take two sites and two electrons, with the hopping $t$ and the on-site repulsion $U$ both zero. Every state is then a ground state, and the probability of finding both electrons on one site can be anything from 0 to 1. The energy is no help either: at $t=0$ the lowest level is $\min(0,U)$, which has a kink at $U=0$ and no derivative there.

Any nonzero hopping removes both problems. The lowest level is then simple for every real $U$, and its slope in $U$ is the double occupancy of the ground state: the probability of finding both electrons on the same site, whichever of the two it is. For two sites of equal energy and no intersite repulsion, the closed formula derived below gives an exact value against which a correlated-electron code can be tested.

## The four configurations

With one electron of each spin, use the basis

$$c_{1\uparrow}^\dagger c_{2\downarrow}^\dagger|0\rangle,\quad c_{1\downarrow}^\dagger c_{2\uparrow}^\dagger|0\rangle,\quad c_{1\uparrow}^\dagger c_{1\downarrow}^\dagger|0\rangle,\quad c_{2\uparrow}^\dagger c_{2\downarrow}^\dagger|0\rangle .$$

The first two are covalent, the last two ionic. Number the amplitudes $\psi_0,\dots,\psi_3$, as Lean does. With hopping term $-t$ and this operator order, $H$ acts as

$$\begin{aligned}(H\psi)_0&=-t(\psi_2+\psi_3), & (H\psi)_1&=t(\psi_2+\psi_3),\\ (H\psi)_2&=-t(\psi_0-\psi_1)+U\psi_2, & (H\psi)_3&=-t(\psi_0-\psi_1)+U\psi_3.\end{aligned}$$

Write $W=\sum_i|\psi_i|^2$ for the squared norm, $D=(|\psi_2|^2+|\psi_3|^2)/W$ for the double occupancy, $R=\sqrt{U^2+16t^2}$ and $E_0=(U-R)/2$. Assume $t\neq0$ throughout.

## The lowest level and its only state

Since $2E_0-U=-R$, squaring gives $E_0^2=UE_0+4t^2$. Since $R>U$, we have $E_0<0$. The two remaining two-electron states, with both spins up or both down, have energy 0: the Pauli principle blocks the hopping, and no site is doubly occupied. They lie above $E_0$, so the ground state is to be found among the four configurations above, the only ones that the Lean file treats.

Expanding the energy form gives

$$\langle\psi|H|\psi\rangle=U(|\psi_2|^2+|\psi_3|^2)-2t\,\mathrm{Re}\big[(\psi_0-\psi_1)^*(\psi_2+\psi_3)\big].$$

Rewrite $W$ and the ionic weight through sums and differences of amplitudes, and replace $E_0^2-UE_0$ by $4t^2$. The result is

$$-E_0\big(\langle\psi|H|\psi\rangle-E_0W\big)=\tfrac12\Big[|E_0(\psi_0-\psi_1)+2t(\psi_2+\psi_3)|^2+E_0^2|\psi_0+\psi_1|^2+4t^2|\psi_2-\psi_3|^2\Big].$$

The right side is nonnegative and $-E_0>0$, so no state has an energy below $E_0$.

Now let $H\psi=E_0\psi$. Adding the first two rows gives $E_0(\psi_0+\psi_1)=0$, hence $\psi_1=-\psi_0$. Subtracting the last two gives $(U-E_0)(\psi_2-\psi_3)=0$. Here $U-E_0=-4t^2/E_0\neq0$, hence $\psi_3=\psi_2$. Row 0 becomes $E_0\psi_0=-2t\psi_2$. With $\psi_0=2ta$ this gives $\psi_2=-E_0a$, so

$$\psi=a\,(2t,\,-2t,\,-E_0,\,-E_0).$$

Conversely, rows 0 and 1 hold for this vector at once, and rows 2 and 3 reduce to the quadratic equation. The normalised state has $|a|^2=1/(8t^2+2E_0^2)$.

## Occupancy, slope and strong repulsion

The factor $a$ cancels from $D$. Using $4t^2=E_0^2-UE_0$ and $R=U-2E_0$,

$$D=\frac{2E_0^2}{8t^2+2E_0^2}=\frac{E_0^2}{E_0(2E_0-U)}=-\frac{E_0}{R}=\frac12\left(1-\frac UR\right).$$

Direct differentiation, with $dR/dU=U/R$, gives the same expression:

$$\frac{dE_0}{dU}=\frac12\left(1-\frac UR\right)=D.$$

For $U>0$ put $R=Us$ with $s=\sqrt{1+16t^2/U^2}$. Since $R^2-U^2=16t^2$,

$$U^2D=\frac{U^2(R-U)}{2R}=\frac{8t^2}{s(s+1)}\longrightarrow4t^2\qquad(U\to\infty).$$

A factor of two is easily lost here. $D$ counts double occupancy on either site, while many programs report $\langle n_\uparrow n_\downarrow\rangle$ per site, which is $D/2$ in this state. At $U=0$ these are $1/2$ and $1/4$; the slope of the total energy is the first.

## The theorems in words

`hamiltonian t U` is the matrix above, entered directly and not derived from fermion operators. A state is a function `Fin 4 → ℂ`, which need not be normalised. `weight` is $W$, `energy` is the real part of $\langle\psi|H|\psi\rangle$ before division by $W$, and `doubleOccupancy` is $D$.

- `groundEnergy_le_energy` says $E_0W\le\langle\psi|H|\psi\rangle$ for every $\psi$.
- `ground_level_simple` says that $\psi$ solves the eigenvalue equation at $E_0$ exactly when it is a complex multiple of `groundVector t U`.
- `doubleOccupancy_ground` gives the closed formula for every nonzero solution.
- `hasDerivAt_groundEnergy` says that the function $u\mapsto E_0(t,u)$ has derivative `doubleOccupancy ψ` at $U$, where `ψ` is any nonzero ground state at that $U$.
- `tendsto_sq_mul_doubleOccupancy` is the limit at fixed $t$.

The hypothesis `ht : t ≠ 0` stands for electrons that can actually move between the sites. Neither $t$ nor $U$ needs to be positive. The Hellmann–Feynman relation appears here for this one matrix, by computing both sides; a general family $H(\lambda)$ is not treated. The excited levels, the singlet–triplet gap and longer chains are not treated either.

## The Lean file

```lean
import Mathlib

open Matrix Filter Topology

namespace HubbardDimerDoubleOccupancy

noncomputable section

/-- The half-filled `Sz = 0` Hubbard dimer with hopping `t` and on-site repulsion `U`.
The first two basis states are covalent, the last two have both electrons on one site. -/
def hamiltonian (t U : ℝ) : Matrix (Fin 4) (Fin 4) ℂ :=
  !![0, 0, -(t : ℂ), -(t : ℂ);
     0, 0, (t : ℂ), (t : ℂ);
     -(t : ℂ), (t : ℂ), (U : ℂ), 0;
     -(t : ℂ), (t : ℂ), 0, (U : ℂ)]

/-- The squared norm of a state. -/
def weight (ψ : Fin 4 → ℂ) : ℝ := ∑ i, Complex.normSq (ψ i)

/-- The energy form `⟨ψ|H|ψ⟩` of a state, not divided by its squared norm. -/
def energy (t U : ℝ) (ψ : Fin 4 → ℂ) : ℝ := (star ψ ⬝ᵥ (hamiltonian t U *ᵥ ψ)).re

/-- The probability of finding both electrons on the same site, for a nonzero state. -/
def doubleOccupancy (ψ : Fin 4 → ℂ) : ℝ :=
  (Complex.normSq (ψ 2) + Complex.normSq (ψ 3)) / weight ψ

/-- The energy `E0 = (U - sqrt(U² + 16t²))/2`. -/
def groundEnergy (t U : ℝ) : ℝ := (U - √(U ^ 2 + 16 * t ^ 2)) / 2

/-- The unnormalised vector `(2t, -2t, -E0, -E0)`. -/
def groundVector (t U : ℝ) : Fin 4 → ℂ := fun i =>
  ((![2 * t, -(2 * t), -groundEnergy t U, -groundEnergy t U] i : ℝ) : ℂ)

/-- `E0` solves the quadratic equation `E² = U E + 4t²`. -/
theorem groundEnergy_sq (t U : ℝ) :
    groundEnergy t U ^ 2 = U * groundEnergy t U + 4 * t ^ 2 := by
  have h := Real.sq_sqrt (show 0 ≤ U ^ 2 + 16 * t ^ 2 by positivity)
  unfold groundEnergy
  linear_combination h / 4

/-- With nonzero hopping, `E0` is negative. -/
theorem groundEnergy_neg {t : ℝ} (ht : t ≠ 0) (U : ℝ) : groundEnergy t U < 0 := by
  have h2 : 0 < t ^ 2 := by positivity
  have h : U < √(U ^ 2 + 16 * t ^ 2) := Real.lt_sqrt_of_sq_lt (by linarith)
  unfold groundEnergy
  linarith

/-- The energy form is the repulsion of the ionic part plus the hopping between the
covalent and the ionic part. -/
theorem energy_eq (t U : ℝ) (ψ : Fin 4 → ℂ) :
    energy t U ψ = U * (Complex.normSq (ψ 2) + Complex.normSq (ψ 3))
      - 2 * t * (star (ψ 0 - ψ 1) * (ψ 2 + ψ 3)).re := by
  simp [energy, hamiltonian, Matrix.mulVec, dotProduct, Fin.sum_univ_four,
    Complex.normSq_apply]
  ring

/-- No state has an energy expectation value below `E0`. -/
theorem groundEnergy_le_energy {t : ℝ} (ht : t ≠ 0) (U : ℝ) (ψ : Fin 4 → ℂ) :
    groundEnergy t U * weight ψ ≤ energy t U ψ := by
  have hr := groundEnergy_sq t U
  have hE := groundEnergy_neg ht U
  -- the excess energy, multiplied by `-E0`, is a sum of squares
  have key : -groundEnergy t U * (energy t U ψ - groundEnergy t U * weight ψ) =
      (Complex.normSq ((groundEnergy t U : ℂ) * (ψ 0 - ψ 1)
          + ((2 * t : ℝ) : ℂ) * (ψ 2 + ψ 3))
        + groundEnergy t U ^ 2 * Complex.normSq (ψ 0 + ψ 1)
        + (2 * t) ^ 2 * Complex.normSq (ψ 2 - ψ 3)) / 2 := by
    rw [energy_eq]
    simp only [weight, Fin.sum_univ_four, Complex.normSq_apply, Complex.star_def,
      Complex.mul_re, Complex.mul_im, Complex.conj_re, Complex.conj_im, Complex.add_re,
      Complex.add_im, Complex.sub_re, Complex.sub_im, Complex.ofReal_re, Complex.ofReal_im]
    linear_combination ((ψ 2).re * (ψ 2).re + (ψ 2).im * (ψ 2).im
      + ((ψ 3).re * (ψ 3).re + (ψ 3).im * (ψ 3).im)) * hr
  have hpos : 0 ≤ -groundEnergy t U * (energy t U ψ - groundEnergy t U * weight ψ) := by
    rw [key]
    exact div_nonneg (add_nonneg (add_nonneg (Complex.normSq_nonneg _)
      (mul_nonneg (sq_nonneg _) (Complex.normSq_nonneg _)))
      (mul_nonneg (sq_nonneg _) (Complex.normSq_nonneg _))) zero_le_two
  by_contra hlt
  have hlt' := not_le.1 hlt
  have := mul_neg_of_pos_of_neg (neg_pos.2 hE) (sub_neg.2 hlt')
  linarith

/-- With nonzero hopping, the solutions of the eigenvalue equation at `E0` are exactly the complex
multiples of the ground vector. -/
theorem ground_level_simple {t : ℝ} (ht : t ≠ 0) (U : ℝ) (ψ : Fin 4 → ℂ) :
    hamiltonian t U *ᵥ ψ = (groundEnergy t U : ℂ) • ψ ↔
      ∃ a : ℂ, ψ = a • groundVector t U := by
  have hr : (groundEnergy t U : ℂ) ^ 2 = U * groundEnergy t U + 4 * (t : ℂ) ^ 2 := by
    exact_mod_cast groundEnergy_sq t U
  have hE : (groundEnergy t U : ℂ) ≠ 0 := by exact_mod_cast (groundEnergy_neg ht U).ne
  have htC : (t : ℂ) ≠ 0 := by exact_mod_cast ht
  constructor
  · intro h
    have h0 : -(t : ℂ) * ψ 2 - t * ψ 3 = groundEnergy t U * ψ 0 := by
      have := congrFun h 0
      simp [hamiltonian, Matrix.mulVec, dotProduct, Fin.sum_univ_four] at this
      linear_combination this
    have h1 : (t : ℂ) * ψ 2 + t * ψ 3 = groundEnergy t U * ψ 1 := by
      have := congrFun h 1
      simp [hamiltonian, Matrix.mulVec, dotProduct, Fin.sum_univ_four] at this
      linear_combination this
    have h2 : -(t : ℂ) * ψ 0 + t * ψ 1 + U * ψ 2 = groundEnergy t U * ψ 2 := by
      have := congrFun h 2
      simp [hamiltonian, Matrix.mulVec, dotProduct, Fin.sum_univ_four] at this
      linear_combination this
    have h3 : -(t : ℂ) * ψ 0 + t * ψ 1 + U * ψ 3 = groundEnergy t U * ψ 3 := by
      have := congrFun h 3
      simp [hamiltonian, Matrix.mulVec, dotProduct, Fin.sum_univ_four] at this
      linear_combination this
    -- the covalent amplitudes are opposite, the ionic ones equal
    have hs : (groundEnergy t U : ℂ) * (ψ 0 + ψ 1) = 0 := by linear_combination -h0 - h1
    have hs' := (mul_eq_zero.1 hs).resolve_left hE
    have hd : (t : ℂ) ^ 2 * (ψ 2 - ψ 3) = 0 := by
      linear_combination (-(groundEnergy t U : ℂ) / 4) * (h2 - h3) - (ψ 2 - ψ 3) / 4 * hr
    have hd' := (mul_eq_zero.1 hd).resolve_left (pow_ne_zero 2 htC)
    obtain ⟨a, ha⟩ : ∃ a : ℂ, ψ 0 = a * (2 * t) :=
      ⟨ψ 0 / (2 * t), (div_mul_cancel₀ _ (mul_ne_zero two_ne_zero htC)).symm⟩
    have e1 : ψ 1 = -(a * (2 * t)) := by linear_combination hs' - ha
    have e2 : ψ 2 = -(a * groundEnergy t U) := by
      apply mul_left_cancel₀ htC
      linear_combination (-1 / 2 : ℂ) * h0 - (groundEnergy t U : ℂ) / 2 * ha + t / 2 * hd'
    have e3 : ψ 3 = -(a * groundEnergy t U) := by linear_combination e2 - hd'
    refine ⟨a, ?_⟩
    ext i
    fin_cases i
    · simp [groundVector, ha]
    · simp [groundVector, e1]
    · simp [groundVector, e2]
    · simp [groundVector, e3]
  · rintro ⟨a, rfl⟩
    have hg : hamiltonian t U *ᵥ groundVector t U
        = (groundEnergy t U : ℂ) • groundVector t U := by
      ext i
      fin_cases i <;>
        simp [hamiltonian, groundVector, Matrix.mulVec, dotProduct, Fin.sum_univ_four]
      · ring
      · ring
      · linear_combination hr
      · linear_combination hr
    rw [Matrix.mulVec_smul, hg, smul_comm]

/-- With nonzero hopping, every nonzero solution of the eigenvalue equation at `E0` has double
occupancy `(1 - U / sqrt(U² + 16t²))/2`. -/
theorem doubleOccupancy_ground {t : ℝ} (ht : t ≠ 0) (U : ℝ) {ψ : Fin 4 → ℂ} (hψ : ψ ≠ 0)
    (h : hamiltonian t U *ᵥ ψ = (groundEnergy t U : ℂ) • ψ) :
    doubleOccupancy ψ = (1 - U / √(U ^ 2 + 16 * t ^ 2)) / 2 := by
  obtain ⟨a, rfl⟩ := (ground_level_simple ht U ψ).1 h
  have ha : a ≠ 0 := by
    rintro rfl
    exact hψ (zero_smul _ _)
  have hn : Complex.normSq a ≠ 0 := (Complex.normSq_pos.2 ha).ne'
  have g0 : Complex.normSq (groundVector t U 0) = 4 * t ^ 2 :=
    (Complex.normSq_ofReal _).trans (by show 2 * t * (2 * t) = _; ring)
  have g1 : Complex.normSq (groundVector t U 1) = 4 * t ^ 2 :=
    (Complex.normSq_ofReal _).trans (by show -(2 * t) * -(2 * t) = _; ring)
  have g2 : Complex.normSq (groundVector t U 2) = groundEnergy t U ^ 2 :=
    (Complex.normSq_ofReal _).trans (by show -groundEnergy t U * -groundEnergy t U = _; ring)
  have g3 : Complex.normSq (groundVector t U 3) = groundEnergy t U ^ 2 :=
    (Complex.normSq_ofReal _).trans (by show -groundEnergy t U * -groundEnergy t U = _; ring)
  have hr := groundEnergy_sq t U
  have hE := (groundEnergy_neg ht U).ne
  have hc : √(U ^ 2 + 16 * t ^ 2) = U - 2 * groundEnergy t U := by
    unfold groundEnergy
    ring
  have hc0 : √(U ^ 2 + 16 * t ^ 2) ≠ 0 := (Real.sqrt_pos.2 (by positivity)).ne'
  simp only [doubleOccupancy, weight, Fin.sum_univ_four, Pi.smul_apply, smul_eq_mul,
    Complex.normSq_mul, g0, g1, g2, g3]
  generalize √(U ^ 2 + 16 * t ^ 2) = c at hc hc0 ⊢
  generalize Complex.normSq a = n at hn ⊢
  generalize groundEnergy t U = E at hr hE hc ⊢
  -- both sides equal `-E0 / c`
  have hden : n * (4 * t ^ 2) + n * (4 * t ^ 2) + n * E ^ 2 + n * E ^ 2
      = -(2 * n * E * c) := by
    linear_combination 2 * n * E * hc - 2 * n * hr
  have hden0 : -(2 * n * E * c) ≠ 0 :=
    neg_ne_zero.2 (mul_ne_zero (mul_ne_zero (mul_ne_zero two_ne_zero hn) hE) hc0)
  have hrhs : (1 - U / c) / 2 = -E / c := by
    rw [eq_div_iff hc0]
    have := div_mul_cancel₀ U hc0
    linear_combination hc / 2 - this / 2
  rw [hden, hrhs, div_eq_div_iff hden0 hc0]
  ring

/-- With nonzero hopping, the double occupancy of any nonzero solution of the eigenvalue equation at
`E0` is the derivative of `E0` with respect to the repulsion `U`. -/
theorem hasDerivAt_groundEnergy {t : ℝ} (ht : t ≠ 0) (U : ℝ) {ψ : Fin 4 → ℂ} (hψ : ψ ≠ 0)
    (h : hamiltonian t U *ᵥ ψ = (groundEnergy t U : ℂ) • ψ) :
    HasDerivAt (fun u => groundEnergy t u) (doubleOccupancy ψ) U := by
  rw [doubleOccupancy_ground ht U hψ h]
  have h1 : HasDerivAt (fun u : ℝ => u ^ 2 + 16 * t ^ 2) (2 * U) U := by
    simpa using (hasDerivAt_pow 2 U).add_const (16 * t ^ 2)
  have h2 := h1.sqrt (show U ^ 2 + 16 * t ^ 2 ≠ 0 by positivity)
  have h3 := ((hasDerivAt_id' U).fun_sub h2).div_const 2
  exact h3.congr_deriv (by rw [mul_div_mul_left _ _ two_ne_zero])

/-- At strong repulsion the double occupancy of the ground state falls off as `4t²/U²`. -/
theorem tendsto_sq_mul_doubleOccupancy {t : ℝ} (ht : t ≠ 0) :
    Tendsto (fun U : ℝ => U ^ 2 * doubleOccupancy (groundVector t U)) atTop
      (𝓝 (4 * t ^ 2)) := by
  have h0 : Tendsto (fun U : ℝ => 16 * t ^ 2 / U ^ 2) atTop (𝓝 0) :=
    tendsto_const_nhds.div_atTop (tendsto_pow_atTop two_ne_zero)
  have hs : Tendsto (fun U : ℝ => √(1 + 16 * t ^ 2 / U ^ 2)) atTop (𝓝 1) := by
    simpa using (h0.const_add 1).sqrt
  have hlim : Tendsto (fun U : ℝ => 8 * t ^ 2 /
      (√(1 + 16 * t ^ 2 / U ^ 2) * (√(1 + 16 * t ^ 2 / U ^ 2) + 1))) atTop
      (𝓝 (8 * t ^ 2 / (1 * (1 + 1)))) :=
    tendsto_const_nhds.div (hs.mul (hs.add_const 1)) (by norm_num)
  rw [show 4 * t ^ 2 = 8 * t ^ 2 / (1 * (1 + 1)) by ring]
  refine hlim.congr' ?_
  filter_upwards [eventually_gt_atTop (0 : ℝ)] with U hU
  have hg : groundVector t U ≠ 0 := by
    intro h
    have := congrFun h 0
    simp [groundVector, ht] at this
  rw [doubleOccupancy_ground ht U hg
    ((ground_level_simple ht U _).2 ⟨1, (one_smul _ _).symm⟩)]
  have hq : 16 * t ^ 2 / U ^ 2 * U ^ 2 = 16 * t ^ 2 := div_mul_cancel₀ _ (by positivity)
  have hsq := Real.sq_sqrt (show 0 ≤ 1 + 16 * t ^ 2 / U ^ 2 by positivity)
  have hpos : 0 < √(1 + 16 * t ^ 2 / U ^ 2) := Real.sqrt_pos.2 (by positivity)
  generalize √(1 + 16 * t ^ 2 / U ^ 2) = s at hsq hpos ⊢
  generalize 16 * t ^ 2 / U ^ 2 = q at hq hsq
  -- the square root in the occupancy is `U s`, where `s` tends to one
  have hroot : U ^ 2 + 16 * t ^ 2 = (U * s) ^ 2 := by
    linear_combination -hq - U ^ 2 * hsq
  rw [hroot, Real.sqrt_sq (by positivity)]
  have hi : U / (U * s) * s = 1 := by field_simp
  generalize U / (U * s) = w at hi ⊢
  symm
  rw [eq_div_iff (by positivity)]
  linear_combination -(U ^ 2 / 2) * (s + 1) * hi - hroot / 2

end

end HubbardDimerDoubleOccupancy
```

```lean
#print axioms HubbardDimerDoubleOccupancy.groundEnergy_le_energy
#print axioms HubbardDimerDoubleOccupancy.hasDerivAt_groundEnergy
#print axioms HubbardDimerDoubleOccupancy.tendsto_sq_mul_doubleOccupancy
```

```
'HubbardDimerDoubleOccupancy.groundEnergy_le_energy' depends on axioms: [propext, Classical.choice, Quot.sound]
'HubbardDimerDoubleOccupancy.hasDerivAt_groundEnergy' depends on axioms: [propext, Classical.choice, Quot.sound]
'HubbardDimerDoubleOccupancy.tendsto_sq_mul_doubleOccupancy' depends on axioms: [propext, Classical.choice, Quot.sound]
```

## How the proof follows the algebra

`groundEnergy_sq` and `groundEnergy_neg` supply the quadratic equation and the sign of $E_0$, on which most of the later steps rest. `energy_eq` expands the matrix product into the energy form above.

In `groundEnergy_le_energy`, the step `key` is the sum-of-squares identity. After expansion into real and imaginary parts, `linear_combination` closes it with the ionic weight times the quadratic equation. The end of the proof is a sign argument: if the energy lay below $E_0W$, the left side of the identity would be negative.

In `ground_level_simple`, `h0` to `h3` are the four rows of the eigenvalue equation. `hs` is the sum of the first two. `hd` is the difference of the last two, multiplied by a multiple of $E_0$ so that the quadratic equation turns the prefactor into $t^2$. Then `a` is defined as $\psi_0/(2t)$, and `e1` to `e3` give the other amplitudes. The converse checks the explicit vector row by row and carries the scalar through.

`doubleOccupancy_ground` uses this classification to replace `ψ` by a multiple of the ground vector. `g0` to `g3` are the squared amplitudes, `hc` is $R=U-2E_0$, and `hden` rewrites the denominator as $-2|a|^2E_0R$. The `generalize` steps turn the root, $|a|^2$ and $E_0$ into plain variables, so that what remains is algebra with fractions.

`hasDerivAt_groundEnergy` first replaces the occupancy by its formula and then differentiates the square root by the chain rule. This requires $U^2+16t^2\neq0$, which `ht` guarantees even at $U=0$. The state itself is never differentiated.

The last theorem proves $s\to1$, and from it the limit of $8t^2/(s(s+1))$. It then shows that this expression equals $U^2D$ for all $U>0$, which is enough for a limit at infinity. The identity `hroot` is $R^2=(Us)^2$. The occupancy formula applies because `groundVector` is nonzero and is itself a ground state, the case $a=1$ of the classification.
